import Mathlib

/-!
# Stueckelberg vector field: a propagator coefficient and the emission phase-space factor

A Stueckelberg vector field of mass mv > 0 couples to a conserved current, with ħ = c = 1 and metric g = diag(1, −1, −1, −1). The gauge parameter is xi > 0, and Q2 is the Minkowski square k·k of the four-momentum k. With the projectors Q_μν = k_μ k_ν/Q2 and P = g − Q, the propagator is −i[P/(Q2 − mv²) + xi·Q/(Q2 − xi·mv²)].

An emitted quantum has three-momentum of magnitude kap and energy om = √(kap² + mv²); the derivative in the second theorem is d(om)/d(kap). For first-order emission into the vacuum with released energy ω₀, Fermi's golden rule integrates |ε·J|² with the measure d³k 2π δ(om − ω₀)/((2π)³·2·om). Here ε is the polarisation vector and J the spatial Fourier transform of the transition current.
-/

open Real

namespace StueckelbergVectorFieldAPropagatorCoefficient

/-- For Q2 > 0 away from the poles mv² and xi·mv², the coefficient xi/(Q2 − xi·mv²) − 1/(Q2 − mv²), which multiplies Q in the propagator's bracket once P = g − Q is inserted, equals −(1 − xi)·Q2/((Q2 − mv²)(Q2 − xi·mv²)). -/
theorem propagator_projector_coefficient_proportional_to_momentum_squared (mv xi Q2 : ℝ) (hmv : 0 < mv) (hxi : 0 < xi) (hQ2 : 0 < Q2) (hne : Q2 - xi * mv ^ 2 ≠ 0)
    (hne1 : Q2 - mv ^ 2 ≠ 0) (hne2 : (Q2 - mv ^ 2) * (Q2 - xi * mv ^ 2) ≠ 0) :
    xi / (Q2 - xi * mv ^ 2) - 1 / (Q2 - mv ^ 2) = (-(1 - xi)) * Q2 / ((Q2 - mv ^ 2) * (Q2 - xi * mv ^ 2)) := by
  field_simp
  ring

/-- For a quantum with momentum kap > 0 and energy om = √(kap² + mv²), the golden-rule phase-space factor per unit solid angle, 2π·kap²/((2π)³·2·om·d(om)/d(kap)), equals kap/(8π²). -/
theorem golden_rule_phase_space_factor_eq_momentum_div_eight_pi_sq (mv kap om : ℝ) (hmv : 0 < mv) (hkap : 0 < kap)
    (hne : (2 * π) ^ 3 * 2 * om * deriv (fun kap ↦ √(kap ^ 2 + mv ^ 2)) kap ≠ 0)
    (eom : om = √(kap ^ 2 + mv ^ 2)) :
    kap ^ 2 * 2 * π / ((2 * π) ^ 3 * 2 * om * deriv (fun kap ↦ √(kap ^ 2 + mv ^ 2)) kap) = kap / (8 * π ^ 2) := by
  subst eom
  have hder : HasDerivAt (fun kap ↦ √(kap ^ 2 + mv ^ 2)) _ kap :=
    (((hasDerivAt_id' _).fun_pow 2).add_const (mv ^ 2)).sqrt (by positivity)
  rw [hder.deriv]
  field_simp
  ring

end StueckelbergVectorFieldAPropagatorCoefficient
